import Mathlib

/-!
# Charge pumping of border traps: occupancy, depth weight and pulse edges

A transistor's gate alternates between two levels. An empty border trap captures an electron at the high level (capture time τₙ); a filled one captures a hole at the low level (τₚ). Emission is neglected.

In the first theorem, tau is τₙ, ts the time since the high level began, and z the initial occupancy. For levels lasting t, a = t/τₙ and b = t/τₚ; pH and pL are the periodic occupancies ending the high and low levels; Fab is the trap's pumped charge per cycle, in elementary charges. For equal capture times τ = τ₀exp(x/λ) at depth x, with tunnelling decay length λ, u = t/(2τ); u/cosh²u is λ times that depth's weight in the slope of pumped charge against log frequency. In the last theorem, fs is the gate frequency and tau each pulse edge's fixed duration.
-/

open Real

namespace ChargePumpingOfBorderTrapsOccupancy

/-- The occupancy p = 1 − (1 − z)·exp(−ts/tau) satisfies the electron-capture rate equation dp/dts = (1 − p)/tau. -/
theorem high_level_occupancy_solves_capture_equation (z tau ts : ℝ) (hz : 0 < z) (htau : 0 < tau) (hts : 0 < ts) :
    deriv (fun ts ↦ 1 - (1 - z) * exp ((-ts) / tau)) ts = (1 - (1 - (1 - z) * exp ((-ts) / tau))) / tau := by
  have hder : HasDerivAt (fun ts ↦ 1 - (1 - z) * exp ((-ts) / tau)) _ ts :=
    (((hasDerivAt_id' _).fun_neg.div_const tau).exp.const_mul (1 - z)).const_sub 1
  rw [hder.deriv]
  ring

/-- Given the periodic occupancies pH = (1 − exp(−a))/(1 − exp(−a − b)) and pL = pH·exp(−b), the swing pH − pL equals the pumped fraction Fab = (1 − exp(−a))(1 − exp(−b))/(1 − exp(−a − b)). -/
theorem occupancy_swing_eq_pumped_fraction (a b Fab pH pL : ℝ) (ha : 0 < a) (hb : 0 < b) (hne : 1 - exp ((-a) - b) ≠ 0)
    (eFab : Fab = (1 - exp (-a)) * (1 - exp (-b)) / (1 - exp ((-a) - b)))
    (epH : pH = (1 - exp (-a)) / (1 - exp ((-a) - b))) (epL : pL = pH * exp (-b)) :
    pH - pL = Fab := by
  subst epL epH eFab
  ring

/-- For u > 0, the derivative with respect to u of the scaled depth weight u/cosh²u is (1 − 2u·tanh u)/cosh²u. -/
theorem deriv_scaled_depth_weight (u : ℝ) (hu : 0 < u) :
    deriv (fun u ↦ u / (cosh u) ^ 2) u = (1 - 2 * u * tanh u) / (cosh u) ^ 2 := by
  have hder : HasDerivAt (fun u ↦ u / (cosh u) ^ 2) _ u :=
    (hasDerivAt_id' _).fun_div ((hasDerivAt_id' _).cosh.fun_pow 2) (by positivity)
  rw [hder.deriv]
  simp only [Real.sinh_eq, Real.cosh_eq, Real.tanh_eq_sinh_div_cosh]
  field_simp
  ring

/-- With edges of fixed duration tau, the time at each level, t = 1/(2·fs) − tau, has the logarithmic frequency derivative (fs/t)·dt/dfs = −1/(1 − 2·fs·tau), provided t is nonzero. -/
theorem log_deriv_level_duration_with_fixed_edges (tau fs : ℝ) (htau : 0 < tau) (hfs : 0 < fs) (hne : 1 / (2 * fs) - tau ≠ 0)
    (hne1 : 1 - 2 * fs * tau ≠ 0) :
    fs * deriv (fun fs ↦ 1 / (2 * fs) - tau) fs / (1 / (2 * fs) - tau) = (-1) / (1 - 2 * fs * tau) := by
  have hder : HasDerivAt (fun fs ↦ 1 / (2 * fs) - tau) _ fs :=
    ((hasDerivAt_const _ 1).fun_div ((hasDerivAt_id' _).const_mul 2) (by positivity)).sub_const tau
  rw [hder.deriv]
  field_simp
  ring

end ChargePumpingOfBorderTrapsOccupancy
